import Mathlib

/-!
# Boundary slopes of the depth profile of a weakly surface-active resist component

A resist film of thickness H has its free surface at depth z = 0 and a neutral substrate at z = H. It is in equilibrium, laterally uniform, and neither gains nor loses material. The volume fraction of a weakly surface-active component deviates from its film mean by u(z), so ∫₀ᴴ u dz = 0. With primes denoting d/dz, the free energy per area is

F = ∫₀ᴴ [(A/2)·u² + (kap/2)·u′²] dz − gs·u(0).

Here A > 0 is the second derivative of the local free energy density with respect to volume fraction, kap > 0 is the gradient energy coefficient, and gs > 0 is minus the derivative of the surface energy with respect to volume fraction. The correlation length is xi = √(kap/A). The theorems take as given the profile

u(z) = (gs·xi/kap)·[cosh((H − z)/xi)/sinh(H/xi) − xi/H].
-/

open Real

namespace BoundarySlopesOfTheDepthProfile

/-- At the free surface z = 0, the composition profile has slope du/dz = −gs/kap. -/
theorem profile_slope_at_free_surface (xi kap gs H : ℝ) (hxi : 0 < xi) (hkap : 0 < kap) (hgs : 0 < gs) (hH : 0 < H) :
    deriv (fun z ↦ gs * xi / kap * (cosh ((H - z) / xi) / sinh (H / xi) - xi / H)) 0 = (-gs) / kap := by
  have hder : HasDerivAt (fun z ↦ gs * xi / kap * (cosh ((H - z) / xi) / sinh (H / xi) - xi / H)) _ 0 :=
    (((((hasDerivAt_id' _).const_sub H).div_const xi).cosh.div_const (sinh (H / xi))).sub_const (xi / H)).const_mul (gs * xi / kap)
  rw [hder.deriv]
  field_simp
  ring

/-- At the substrate z = H, the composition profile has slope du/dz = 0. -/
theorem profile_slope_vanishes_at_substrate (xi kap gs H : ℝ) (hxi : 0 < xi) (hkap : 0 < kap) (hgs : 0 < gs) (hH : 0 < H) :
    deriv (fun z ↦ gs * xi / kap * (cosh ((H - z) / xi) / sinh (H / xi) - xi / H)) H = 0 := by
  have hder : HasDerivAt (fun z ↦ gs * xi / kap * (cosh ((H - z) / xi) / sinh (H / xi) - xi / H)) _ H :=
    (((((hasDerivAt_id' _).const_sub H).div_const xi).cosh.div_const (sinh (H / xi))).sub_const (xi / H)).const_mul (gs * xi / kap)
  rw [hder.deriv]
  norm_num

end BoundarySlopesOfTheDepthProfile
